import Mathlib

/-!
# Space charge and gate-voltage swing in a field-emission vacuum transistor

Electrons leave a plane emitter at rest and cross a vacuum gap of length d to a gate at voltage V_G. Their motion is steady, collisionless and non-relativistic. The current density is J, the transit time T, and the mean field at the emitter E₀. The symbol r = JT/(ε₀E₀) is the increase of the field across the gap, caused by the electrons' charge, in units of E₀.

The last theorem concerns the Fowler–Nordheim law without space charge, J ∝ F² exp(−b/F), with the field F = βV_G at the emitting sites and constant b and β. There x is the gate voltage V_G, and y is b/β. The swing is the gate voltage per decade of current, dV_G/d(log₁₀ J), and equals ln 10 · x²/(2x + y).
-/

open Real

namespace SpaceChargeAndGateVoltageSwing

/-- The ratio of the current density to the Child–Langmuir value at the same gate voltage, r(3 + r)²/(2 + r)³, equals 1 minus (8 + 3r)/(2 + r)³. -/
theorem current_to_child_langmuir_ratio_eq_one_sub (r : ℝ) (hr : 0 < r) :
    r * (3 + r) ^ 2 / (2 + r) ^ 3 = 1 - (8 + 3 * r) / (2 + r) ^ 3 := by
  field_simp
  ring

/-- The gate voltage in units of E₀d is 3(2 + r)²/(4(3 + r)). It differs from 1 by r(8 + 3r)/(4(3 + r)). -/
theorem relative_excess_of_gate_voltage_over_emitter_field_times_gap (r : ℝ) (hr : 0 < r) :
    3 * (2 + r) ^ 2 / (4 * (3 + r)) - 1 = r * (8 + 3 * r) / (4 * (3 + r)) := by
  field_simp
  ring

/-- The derivative of the Fowler–Nordheim swing, divided by ln 10, with respect to the gate voltage x is 2x(x + y)/(2x + y)². -/
theorem deriv_fowler_nordheim_swing_div_ln_ten (x y : ℝ) (hx : 0 < x) (hy : 0 < y) :
    deriv (fun x ↦ x ^ 2 / (2 * x + y)) x = 2 * x * (x + y) / (2 * x + y) ^ 2 := by
  have hder : HasDerivAt (fun x ↦ x ^ 2 / (2 * x + y)) _ x :=
    ((hasDerivAt_id' _).fun_pow 2).fun_div (((hasDerivAt_id' _).const_mul 2).add_const y) (by positivity)
  rw [hder.deriv]
  ring

end SpaceChargeAndGateVoltageSwing
